import Mathlib

/-!
# Charging of a DRAM bitline through a transistor in weak inversion

A bitline of constant capacitance cc is charged through a long n-channel transistor in weak inversion, whose source is the bitline. Gate and body are at fixed potentials, and the drain is saturated. With voltages measured from the body, the current at bitline voltage V is kc·exp(−V/u), where u = kT/q is the thermal voltage and kc is a constant current prefactor. The bitline starts at the voltage v0, and t is the time since then. Its voltage at time t is v0 + u·log(1 + kc·exp(−v0/u)·t/(cc·u)).

The time constant ta is cc·u divided by the initial current kc·exp(−v0/u). Of a small difference between two starting voltages, the fraction 1/(1 + t/ta) remains at time t, to first order in the difference.
-/

open Real

namespace ChargingOfADramBitlineThrough

/-- The derivative of the bitline voltage at a fixed time t with respect to the initial voltage v0 is 1/(1 + kc·exp(−v0/u)·t/(cc·u)). -/
theorem deriv_bitline_voltage_wrt_initial_voltage (v0 u kc cc t : ℝ) (hv0 : 0 < v0) (hu : 0 < u) (hkc : 0 < kc) (hcc : 0 < cc) (ht : 0 < t) :
    deriv (fun v0 ↦ v0 + u * log (1 + kc * exp ((-v0) / u) * t / (cc * u))) v0 = 1 / (1 + kc * exp ((-v0) / u) * t / (cc * u)) := by
  have hder : HasDerivAt (fun v0 ↦ v0 + u * log (1 + kc * exp ((-v0) / u) * t / (cc * u))) _ v0 :=
    (hasDerivAt_id' _).fun_add ((((((((hasDerivAt_id' _).fun_neg.div_const u).exp.const_mul kc).mul_const t).div_const (cc * u)).const_add 1).log (by positivity)).const_mul u)
  rw [hder.deriv]
  field_simp
  ring

/-- A small voltage difference that decays as 1/(1 + t/ta) has the relative decay rate 1/(ta + t) at time t. -/
theorem relative_decay_rate_of_small_voltage_difference (t ta : ℝ) (ht : 0 < t) (hta : 0 < ta) :
    -deriv (fun t ↦ log (1 / (1 + t / ta))) t = 1 / (ta + t) := by
  have hder : HasDerivAt (fun t ↦ log (1 / (1 + t / ta))) _ t :=
    ((hasDerivAt_const _ 1).fun_div (((hasDerivAt_id' _).div_const ta).const_add 1) (by positivity)).log (by positivity)
  rw [hder.deriv]
  field_simp
  ring

end ChargingOfADramBitlineThrough
